import Mathlib

/-!
# Dissolution contrast of a novolac film with diazonaphthoquinone esters

A novolac film contains ballast molecules carrying diazonaphthoquinone esters. Light photolyses the esters independently, all with the same photolysis constant C. A ballast molecule inhibits dissolution until all its esters are photolysed; it is then called freed. The dissolution rate R is proportional to the freed fraction f of the ballast molecules.

The symbol x is C·E, where E is the local dose (energy per area), and p = 1 − exp(−x) is the photolysed fraction of the esters. With q esters on every molecule, f = p^q, and the logarithmic slope d ln R/d ln E is q·x/(exp x − 1). Written with f and p, this slope is (−ln f)·u, where u = (1 − p)·ln(1 − p)/(p·ln p). In a mixed ballast, a is the fraction of all ballast molecules that carry one ester, and the remaining fraction 1 − a carries three.
-/

open Real

namespace DissolutionContrastOfANovolacFilm

/-- The logarithmic slope of the dissolution rate for a monoester, x/(exp x − 1), has the derivative exp x · (1 − x − exp(−x))/(exp x − 1)² with respect to x. -/
theorem deriv_monoester_log_slope (x : ℝ) (hx : 0 < x) (hne : exp x - 1 ≠ 0) (hne1 : (exp x - 1) ^ 2 ≠ 0) :
    deriv (fun x ↦ x / (exp x - 1)) x = exp x * (1 - x - exp (-x)) / (exp x - 1) ^ 2 := by
  have hder : HasDerivAt (fun x ↦ x / (exp x - 1)) _ x :=
    (hasDerivAt_id' _).fun_div ((hasDerivAt_id' _).exp.sub_const 1) hne
  rw [hder.deriv]
  simp only [Real.exp_add, Real.exp_sub, Real.exp_neg]
  field_simp
  ring

/-- The derivative of ln u with respect to the photolysed fraction p is (−1/ln(1 − p) − 1)/(1 − p) + (−1/ln p − 1)/p. -/
theorem deriv_log_slope_factor_at_fixed_freed_fraction (p : ℝ) (hp : 0 < p) (hne : p * log p ≠ 0) (hne1 : 1 - p ≠ 0) (hne2 : log (1 - p) ≠ 0)
    (hne3 : log p ≠ 0) :
    deriv (fun p ↦ log ((1 - p) * log (1 - p) / (p * log p))) p = ((-1) / log (1 - p) - 1) / (1 - p) + ((-1) / log p - 1) / p := by
  have hder : HasDerivAt (fun p ↦ log ((1 - p) * log (1 - p) / (p * log p))) _ p :=
    ((((hasDerivAt_id' _).const_sub 1).fun_mul (((hasDerivAt_id' _).const_sub 1).log hne1)).fun_div ((hasDerivAt_id' _).fun_mul ((hasDerivAt_id' _).log (by positivity))) hne).log (by positivity)
  rw [hder.deriv]
  field_simp
  ring

/-- For a ballast of monoesters and triesters, the logarithmic derivative d ln f/d ln p of the freed fraction equals the mean number of esters per freed molecule. -/
theorem log_deriv_freed_fraction_eq_mean_ester_number (p a : ℝ) (hp : 0 < p) (ha : 0 < a) (hne : a * p + (1 - a) * p ^ 3 ≠ 0) :
    p * deriv (fun p ↦ log (a * p + (1 - a) * p ^ 3)) p = (a * p + 3 * (1 - a) * p ^ 3) / (a * p + (1 - a) * p ^ 3) := by
  have hder : HasDerivAt (fun p ↦ log (a * p + (1 - a) * p ^ 3)) _ p :=
    (((hasDerivAt_id' _).const_mul a).fun_add (((hasDerivAt_id' _).fun_pow 3).const_mul (1 - a))).log hne
  rw [hder.deriv]
  ring

end DissolutionContrastOfANovolacFilm
